import Mathlib

/-!
# Pull-off of a plastically flattened sphere: energy release rate and mean tension

A sphere of radius Rs and hardness Hs, plastically flattened by surface attraction, is pulled elastically off a flat film at controlled force, without friction or residual stress. Es is the contact modulus, Fs the applied tension, and rad the contact radius (in the second theorem, the facet radius, small compared with Rs). All are positive.

The following are premises. The contact acts as a flat circular punch, so elastic energy plus the load's potential energy is U = −Fs²/(4·Es·rad). Balancing the attraction 2π·W·Rs against π·rad²·Hs gives the work of adhesion W = Hs·rad²/(2·Rs). Pull-off occurs when the energy released per unit contact area lost reaches W, so the squared pull-off force is 8π·Es·W·rad³. An elastic Hertz contact of the same radius carries the mean pressure p_el = 4·Es·rad/(3π·Rs).
-/

open Real

namespace PullOffOfAPlasticallyFlattened

/-- At fixed tension Fs, the derivative of U = −Fs²/(4·Es·rad) with respect to the contact radius, divided by 2π·rad, equals Fs²/(8π·Es·rad³). This is the energy released per unit of contact area lost. -/
theorem energy_release_rate_of_flat_punch (Es Fs rad : ℝ) (hEs : 0 < Es) (hFs : 0 < Fs) (hrad : 0 < rad) :
    deriv (fun rad ↦ (-Fs ^ 2) / (4 * Es * rad)) rad / (2 * π * rad) = Fs ^ 2 / (8 * π * Es * rad ^ 3) := by
  have hder : HasDerivAt (fun rad ↦ (-Fs ^ 2) / (4 * Es * rad)) _ rad :=
    (hasDerivAt_const _ (-Fs ^ 2)).fun_div ((hasDerivAt_id' _).const_mul (4 * Es)) (by positivity)
  rw [hder.deriv]
  field_simp
  ring

/-- With W = Hs·rad²/(2·Rs), the squared mean tension at pull-off, 8π·Es·W·rad³/(π·rad²)², equals 3·Hs times the Hertz mean pressure 4·Es·rad/(3π·Rs). -/
theorem mean_pull_off_tension_sq_eq_three_hardness_mul_hertz_pressure (Hs Rs Es rad : ℝ) (hHs : 0 < Hs) (hRs : 0 < Rs) (hEs : 0 < Es) (hrad : 0 < rad) :
    8 * π * Es * (Hs * rad ^ 2 / (2 * Rs)) * rad ^ 3 / (π * rad ^ 2) ^ 2 = 3 * Hs * 4 * Es * rad / (3 * π * Rs) := by
  field_simp
  ring

end PullOffOfAPlasticallyFlattened
